import Mathlib

/-!
# Viscosity slope and crossover shift in a two-term model of an undercooled liquid

The viscosity η (in Pa·s) of an undercooled liquid at temperature T is modelled by log₁₀ η = A + u / (p·exp(−s·u) + q·exp(−r·u)), with u = 1/T and a constant A. The fragile term has the prefactor p and the temperature constant s, the strong term the prefactor q and the temperature constant r. This is the notation of the first theorem.

In the second theorem p and q are temperatures: q is the glass transition temperature, and p is the crossover temperature, where the two terms are equal, for a strong term with temperature constant zero. The variable z is the strong term's temperature constant divided by the fragile term's. If A, the fragile term and the glass transition temperature are held fixed, the crossover lies at p·(1 − z) / (1 − z·p/q).
-/

open Real

namespace ViscositySlopeAndCrossoverShiftIn

/-- The slope of log₁₀ η against inverse temperature u is (1 + c·u) divided by the sum of the fragile and strong terms. Here c is the mean of the temperature constants s and r, weighted by the two terms. -/
theorem deriv_log_viscosity_wrt_inverse_temperature (p q s r u : ℝ) (hp : 0 < p) (hq : 0 < q) (hs : 0 < s) (hr : 0 < r) (hu : 0 < u) :
    deriv (fun u ↦ u / (p * exp ((-s) * u) + q * exp ((-r) * u))) u = (1 + u * (s * p * exp ((-s) * u) + r * q * exp ((-r) * u)) / (p * exp ((-s) * u) + q * exp ((-r) * u))) / (p * exp ((-s) * u) + q * exp ((-r) * u)) := by
  have hder : HasDerivAt (fun u ↦ u / (p * exp ((-s) * u) + q * exp ((-r) * u))) _ u :=
    (hasDerivAt_id' _).fun_div ((((hasDerivAt_id' _).const_mul (-s)).exp.const_mul p).fun_add (((hasDerivAt_id' _).const_mul (-r)).exp.const_mul q)) (by positivity)
  rw [hder.deriv]
  field_simp
  ring

/-- At fixed glass transition temperature q, the derivative of the crossover temperature with respect to z, taken at z = 0, is p·(p/q − 1). -/
theorem deriv_crossover_temperature_at_zero_ratio (p q : ℝ) (hp : 0 < p) (hq : 0 < q) (hne : 1 - 0 * p / q ≠ 0) :
    deriv (fun z ↦ p * (1 - z) / (1 - z * p / q)) 0 = p * (p / q - 1) := by
  have hder : HasDerivAt (fun z ↦ p * (1 - z) / (1 - z * p / q)) _ 0 :=
    (((hasDerivAt_id' _).const_sub 1).const_mul p).fun_div ((((hasDerivAt_id' _).mul_const p).div_const q).const_sub 1) (by positivity)
  rw [hder.deriv]
  ring

end ViscositySlopeAndCrossoverShiftIn
